import Mathlib

/-!
# Ge/Si ratio of a film grown in a stirred reactor with a diffusion layer

A SiGe film grows from dilute silane (S) and germane (G) in a steady, isothermal, stirred reactor, with a stagnant layer of thickness ℓ over a wafer of area A. Deposition occurs only on the wafer, without etching or gas-phase reaction. The film's Ge/Si ratio (y or yf) is a constant surface factor ms times the germane/silane pressure ratio at the surface. Atom balance and diffusion give the formula taken as given here:

y = ms·r/(1+(ms−1)u+Bu), with B = ms·bG−bS.

Here r is the inlet germane/silane molar flow ratio, u the consumed fraction of silane, bS = Qℓ/(A·D_S) and bG = Qℓ/(A·D_G), with outlet volume flow Q and diffusion coefficients D_S, D_G. The factor t scales bS and bG together; t = 0 means no layer. With q = D_S/D_G and b = bS·u, the formula reads 1/y = (1+(ms−1)u+(ms·q−1)b)/(ms·r).
-/

open Real

namespace GeSiRatioOfAFilm

/-- When bS and bG are both scaled by t, the derivative of the film's Ge/Si ratio with respect to t at t = 0, divided by the ratio without a layer, is −Bu/(1+(ms−1)u). -/
theorem first_order_relative_change_of_film_ratio (ms r u bS bG : ℝ) (hms : 0 < ms) (hr : 0 < r) (hu : 0 < u) (hbS : 0 < bS) (hbG : 0 < bG)
    (hne : ms * r / (1 + (ms - 1) * u + 0 * (ms * bG - bS) * u) ≠ 0)
    (hne1 : 1 + (ms - 1) * u + 0 * (ms * bG - bS) * u ≠ 0) (hne2 : 1 + (ms - 1) * u ≠ 0) :
    deriv (fun t ↦ ms * r / (1 + (ms - 1) * u + t * (ms * bG - bS) * u)) 0 / (ms * r / (1 + (ms - 1) * u + 0 * (ms * bG - bS) * u)) = (-(ms * bG - bS)) * u / (1 + (ms - 1) * u) := by
  have hder : HasDerivAt (fun t ↦ ms * r / (1 + (ms - 1) * u + t * (ms * bG - bS) * u)) _ 0 :=
    (hasDerivAt_const _ (ms * r)).fun_div ((((hasDerivAt_id' _).mul_const (ms * bG - bS)).mul_const u).const_add (1 + (ms - 1) * u)) (by positivity)
  rw [hder.deriv]
  grind

/-- The germanium fraction x = y/(1+y) has derivative (1−x)² with respect to the Ge/Si ratio y. -/
theorem deriv_germanium_fraction_wrt_film_ratio (y : ℝ) (hy : 0 < y) :
    deriv (fun y ↦ y / (1 + y)) y = (1 - y / (1 + y)) ^ 2 := by
  have hder : HasDerivAt (fun y ↦ y / (1 + y)) _ y :=
    (hasDerivAt_id' _).fun_div ((hasDerivAt_id' _).const_add 1) (by positivity)
  rw [hder.deriv]
  field_simp
  ring

/-- At the conversion u = 1/(1+bS), where the surface concentration of silane reaches zero, the formula for the film's Ge/Si ratio takes the value r(1+bS)/(1+bG). -/
theorem film_ratio_at_surface_silane_exhaustion (ms r bS bG : ℝ) (hms : 0 < ms) (hr : 0 < r) (hbS : 0 < bS) (hbG : 0 < bG)
    (hne : 1 + (ms - 1) * (1 / (1 + bS)) + (ms * bG - bS) * (1 / (1 + bS)) ≠ 0) :
    ms * r / (1 + (ms - 1) * (1 / (1 + bS)) + (ms * bG - bS) * (1 / (1 + bS))) = r * (1 + bS) / (1 + bG) := by
  grind

/-- If yf is the film ratio with the layer, the apparent surface factor yf(1−u)/(r−yf·u), inferred from the formula without a layer, equals ms/(1+Bu/(1−u)). -/
theorem apparent_surface_factor_from_stirred_formula (ms r u bS bG yf : ℝ) (hms : 0 < ms) (hr : 0 < r) (hu : 0 < u) (hbS : 0 < bS)
    (hbG : 0 < bG) (hne : 1 + (ms - 1) * u + (ms * bG - bS) * u ≠ 0) (hne1 : r - yf * u ≠ 0)
    (hne2 : 1 + (ms * bG - bS) * u / (1 - u) ≠ 0) (hne3 : 1 - u ≠ 0)
    (eyf : yf = ms * r / (1 + (ms - 1) * u + (ms * bG - bS) * u)) :
    yf * (1 - u) / (r - yf * u) = ms / (1 + (ms * bG - bS) * u / (1 - u)) := by
  subst eyf
  grind

/-- If s is the slope of 1/y against the silane conversion u at fixed b, q, ms and r, then the surface factor ms equals 1/(1−r·s). -/
theorem surface_factor_from_slope_of_inverse_ratio (ms r u b q : ℝ) (hms : 0 < ms) (hr : 0 < r) (hu : 0 < u) (hb : 0 < b) (hq : 0 < q)
    (hne : 1 - r * deriv (fun u ↦ (1 + (ms - 1) * u + (ms * q - 1) * b) / (ms * r)) u ≠ 0) :
    1 / (1 - r * deriv (fun u ↦ (1 + (ms - 1) * u + (ms * q - 1) * b) / (ms * r)) u) = ms := by
  have hder : HasDerivAt (fun u ↦ (1 + (ms - 1) * u + (ms * q - 1) * b) / (ms * r)) _ u :=
    ((((hasDerivAt_id' _).const_mul (ms - 1)).const_add 1).add_const ((ms * q - 1) * b)).div_const (ms * r)
  rw [hder.deriv]
  field_simp
  ring

end GeSiRatioOfAFilm
